import Mathlib

/-!
# Mirror equivalence of tri-gate and gate-all-around bodies: three derivatives

A tri-gate semiconductor body with zero normal field at its bottom, y = 0, is mirrored into a gate-all-around body of twice the height. The potential obeys Poisson's equation, with a charge density assumed not to increase with potential.

For Boltzmann carriers and fixed dopants, the charge density divided by the elementary charge is p0·exp(−ph/VT) − n0·exp(ph/VT) + dop. Here ph is the potential, VT the thermal voltage, p0 and n0 the hole and electron densities at zero potential, and dop the net doping.

The parameter s is the slope at y = 0 of a sample potential profile exp(s·y), whose mirror image is exp(−s·y).

For a linear charge law, the scaled potential v obeys ∇²v = v. There x (across the width) and y (height) are measured in screening lengths, and k is the dimensionless wavenumber along x of a series term of v.
-/

open Real

namespace MirrorEquivalenceOfTriGateAnd

/-- For positive p0, n0, VT, potential and net doping, the derivative of the charge density per elementary charge with respect to the potential is −(p0·exp(−ph/VT) + n0·exp(ph/VT))/VT. -/
theorem boltzmann_charge_density_derivative (p0 n0 VT ph dop : ℝ) (hp0 : 0 < p0) (hn0 : 0 < n0) (hVT : 0 < VT) (hph : 0 < ph)
    (hdop : 0 < dop) :
    deriv (fun ph ↦ p0 * exp ((-ph) / VT) - n0 * exp (ph / VT) + dop) ph = (-(p0 * exp ((-ph) / VT) + n0 * exp (ph / VT))) / VT := by
  have hder : HasDerivAt (fun ph ↦ p0 * exp ((-ph) / VT) - n0 * exp (ph / VT) + dop) _ ph :=
    ((((hasDerivAt_id' _).fun_neg.div_const VT).exp.const_mul p0).fun_sub (((hasDerivAt_id' _).div_const VT).exp.const_mul n0)).add_const dop
  rw [hder.deriv]
  ring

/-- For s > 0, the slope of the profile exp(s·y) at the mirror line y = 0 exceeds that of its mirror image exp(−s·y) by 2s. -/
theorem mirrored_exponential_slope_jump (s : ℝ) (hs : 0 < s) :
    deriv (fun y ↦ exp (s * y)) 0 - deriv (fun y ↦ exp ((-s) * y)) 0 = 2 * s := by
  have hder1 : HasDerivAt (fun y ↦ exp (s * y)) _ 0 :=
    ((hasDerivAt_id' _).const_mul s).exp
  have hder2 : HasDerivAt (fun y ↦ exp ((-s) * y)) _ 0 :=
    ((hasDerivAt_id' _).const_mul (-s)).exp
  rw [hder1.deriv, hder2.deriv]
  simp
  ring

/-- For k > 0 and every x, the term cos(k·x)·cosh(√(1 + k²)·y) of the tri-gate potential series has zero derivative with respect to y at the bottom, y = 0. -/
theorem tri_gate_series_term_zero_slope_at_bottom (x k : ℝ) (hk : 0 < k) :
    deriv (fun y ↦ cos (k * x) * cosh (√(1 + k ^ 2) * y)) 0 = 0 := by
  have hder : HasDerivAt (fun y ↦ cos (k * x) * cosh (√(1 + k ^ 2) * y)) _ 0 :=
    ((hasDerivAt_id' _).const_mul (√(1 + k ^ 2))).cosh.const_mul (cos (k * x))
  rw [hder.deriv]
  norm_num

end MirrorEquivalenceOfTriGateAnd
